import Mathlib

/-!
# Absorption coefficient of a photoresist from line widths

A line in a positive photoresist is measured at several exposure doses. The image log-slope and the absorption coefficient are taken as constant, there is no reflected wave, and resist is removed wherever the fluence exceeds the development threshold. The sidewalls are then straight, and the line is wider at the bottom.

At one dose, p is the measured top width and r the measured bottom width; u is the model's mean of the two widths, and v is the model's bottom width minus its top width.

For the whole set of doses, g is the fitted bottom width minus top width, b is the decrease in width per unit increase in the natural logarithm of the dose, and t is the film thickness. The absorption coefficient to base e is g/(b·t). The standard errors of g, b and t are sg, sb and st, and these errors are uncorrelated.
-/

open Real

namespace AbsorptionCoefficientOfAPhotoresistFrom

/-- The sum of the squared residuals of the top and bottom widths equals twice the squared residual of their mean plus half the squared residual of their difference. -/
theorem sum_sq_width_residuals_eq_mean_add_difference (p r u v : ℝ) :
    (p - (u - v / 2)) ^ 2 + (r - (u + v / 2)) ^ 2 = 2 * ((p + r) / 2 - u) ^ 2 + (r - p - v) ^ 2 / 2 := by
  ring

/-- The first-order variance of the absorption coefficient g/(b·t), built from its partial derivatives with respect to g, b and t, equals the square of the coefficient times the sum of the squared relative standard errors of these three quantities. -/
theorem absorption_coefficient_variance_eq_sum_relative_variances (b g t sb sg st : ℝ) (hb : 0 < b) (hg : 0 < g) (ht : 0 < t) (hsb : 0 < sb) (hsg : 0 < sg)
    (hst : 0 < st) :
    (deriv (fun g ↦ g / (b * t)) g) ^ 2 * sg ^ 2 + (deriv (fun b ↦ g / (b * t)) b) ^ 2 * sb ^ 2 + (deriv (fun t ↦ g / (b * t)) t) ^ 2 * st ^ 2 = (g / (b * t)) ^ 2 * ((sg / g) ^ 2 + (sb / b) ^ 2 + (st / t) ^ 2) := by
  have hder1 : HasDerivAt (fun g ↦ g / (b * t)) _ g :=
    (hasDerivAt_id' _).div_const (b * t)
  have hder2 : HasDerivAt (fun b ↦ g / (b * t)) _ b :=
    (hasDerivAt_const _ g).fun_div ((hasDerivAt_id' _).mul_const t) (by positivity)
  have hder3 : HasDerivAt (fun t ↦ g / (b * t)) _ t :=
    (hasDerivAt_const _ g).fun_div ((hasDerivAt_id' _).const_mul b) (by positivity)
  rw [hder1.deriv, hder2.deriv, hder3.deriv]
  field_simp
  ring

end AbsorptionCoefficientOfAPhotoresistFrom
